import Mathlib

/-!
# Pulse-limited zinc deposition: diffusion profile, sensitivities and linear-layer estimate

Zinc ions diffuse through a planar layer of thickness dx, with diffusion coefficient Dx, to a cathode at xx = 0. The bulk concentration c_b is held at xx = dx. Rectangular current pulses have frequency fx and duty cycle gx. At the pulse limit, the lowest surface concentration is zero.

In the profile, kx is a positive real number in place of the complex √(iω/D) of a harmonic with angular frequency ω; the deficit is divided by flux/Dx.

For periods short compared with dx²/Dx, the pulse limit is taken as cx/(Sx + Rx), with cx = nFc_b (n electrons per ion, F the Faraday constant). Sx is the steady and Rx the ripple part of the surface deficit per unit pulse flux; hx = ζ(−1/2, gx) − ζ(−1/2), entered as a positive constant.

In the linear-profile estimate, dpx is the thickness of the pulsating layer.
-/

open Real

namespace PulseLimitedZincDepositionDiffusionProfile

/-- The scaled concentration-deficit profile sinh(k(δ − x))/(k cosh(kδ)) has slope −1 at the cathode surface, for real positive k. -/
theorem deficit_profile_has_unit_surface_gradient (kx dx : ℝ) (hkx : 0 < kx) (hdx : 0 < dx) :
    -deriv (fun xx ↦ sinh (kx * (dx - xx)) / (kx * cosh (kx * dx))) 0 = 1 := by
  have hder : HasDerivAt (fun xx ↦ sinh (kx * (dx - xx)) / (kx * cosh (kx * dx))) _ 0 :=
    (((hasDerivAt_id' _).const_sub dx).const_mul kx).sinh.div_const (kx * cosh (kx * dx))
  rw [hder.deriv]
  field_simp
  ring

/-- At the cathode surface, the scaled deficit profile has the value tanh(kδ)/k, for real positive k. -/
theorem surface_deficit_eq_tanh_div_k (kx dx : ℝ) (hkx : 0 < kx) (hdx : 0 < dx) :
    sinh (kx * (dx - 0)) / (kx * cosh (kx * dx)) = tanh (kx * dx) / kx := by
  simp only [Real.sinh_eq, Real.cosh_eq, Real.tanh_eq_sinh_div_cosh]
  field_simp
  ring

/-- The logarithmic derivative of the pulse limit with respect to the logarithm of the frequency is half the ripple's share of the surface deficit, with the other quantities held fixed. -/
theorem pulse_limit_log_sensitivity_to_frequency (dx Dx fx hx gx cx Rx Sx : ℝ) (hdx : 0 < dx) (hDx : 0 < Dx) (hfx : 0 < fx) (hhx : 0 < hx)
    (hgx : 0 < gx) (hcx : 0 < cx) (eRx : Rx = 2 * hx / √(π * fx * Dx))
    (eSx : Sx = gx * dx / Dx) :
    fx * deriv (fun fx ↦ log (cx / (gx * dx / Dx + 2 * hx / √(π * fx * Dx)))) fx = Rx / (2 * (Sx + Rx)) := by
  subst eSx eRx
  have hder : HasDerivAt (fun fx ↦ log (cx / (gx * dx / Dx + 2 * hx / √(π * fx * Dx)))) _ fx :=
    ((hasDerivAt_const _ cx).fun_div (((hasDerivAt_const _ (2 * hx)).fun_div ((((hasDerivAt_id' _).const_mul π).mul_const Dx).sqrt (by positivity)) (by positivity)).const_add (gx * dx / Dx)) (by positivity)).log (by positivity)
  rw [hder.deriv]
  field_simp
  rw [Real.sq_sqrt (by positivity)]
  ring

/-- The logarithmic derivative of the pulse limit with respect to the logarithm of the layer thickness is minus the steady part's share of the surface deficit, with the other quantities held fixed. -/
theorem pulse_limit_log_sensitivity_to_layer_thickness (dx Dx fx hx gx cx Rx Sx : ℝ) (hdx : 0 < dx) (hDx : 0 < Dx) (hfx : 0 < fx) (hhx : 0 < hx)
    (hgx : 0 < gx) (hcx : 0 < cx) (eRx : Rx = 2 * hx / √(π * fx * Dx))
    (eSx : Sx = gx * dx / Dx) :
    dx * deriv (fun dx ↦ log (cx / (gx * dx / Dx + 2 * hx / √(π * fx * Dx)))) dx = -(1 - Rx / (Sx + Rx)) := by
  subst eSx eRx
  have hder : HasDerivAt (fun dx ↦ log (cx / (gx * dx / Dx + 2 * hx / √(π * fx * Dx)))) _ dx :=
    ((hasDerivAt_const _ cx).fun_div ((((hasDerivAt_id' _).const_mul gx).div_const Dx).add_const (2 * hx / √(π * fx * Dx))) (by positivity)).log (by positivity)
  rw [hder.deriv]
  field_simp
  ring

/-- The concentration drops across the outer and pulsating layers, per unit pulse flux, add up to g + (1 − g)δ_p/δ when multiplied by D/δ. Here δ_p is the thickness of the pulsating layer. -/
theorem linear_profile_drops_sum_to_limit_ratio (dx Dx gx dpx : ℝ) (hdx : 0 < dx) (hDx : 0 < Dx) (hgx : 0 < gx) (hdpx : 0 < dpx) :
    (gx * (dx - dpx) / Dx + dpx / Dx) * Dx / dx = gx + (1 - gx) * dpx / dx := by
  field_simp
  ring

end PulseLimitedZincDepositionDiffusionProfile
